import Mathlib

/-!
# Fixed charge at the Si–SiO₂ interface during oxidation

Oxidation of silicon creates charged defects at the Si–SiO₂ interface, while thermal relaxation removes them. G is the number of defects created per area and per thickness of oxide grown, M the initial number per area, and Nt the number per area at time t. During a run at constant temperature, V is the growth velocity of the oxide thickness and K the relaxation probability of a defect per time; the steady density is G·V/K.

For the temperature dependence of the steady density, both rates are thermally activated. There V and K are the temperature-independent prefactors of growth velocity and relaxation rate, a and b the respective activation energies per particle, w the Boltzmann constant and th the absolute temperature. G does not depend on temperature.

y is the relaxation rate times the duration of a run. The function y/(exp y − 1) appears in the temperature slope of ln Nt at fixed duration, for a defect-free start.
-/

open Real

namespace FixedChargeAtTheSiSio

/-- The defect density that relaxes exponentially from M towards G·V/K changes in time at the creation rate G·V minus the relaxation loss K·Nt. -/
theorem defect_density_satisfies_rate_equation (G V K t M Nt : ℝ) (hG : 0 < G) (hV : 0 < V) (hK : 0 < K) (ht : 0 < t) (hM : 0 < M)
    (eNt : Nt = G * V / K + (M - G * V / K) * exp ((-K) * t)) :
    deriv (fun t ↦ G * V / K + (M - G * V / K) * exp ((-K) * t)) t = G * V - K * Nt := by
  subst eNt
  have hder : HasDerivAt (fun t ↦ G * V / K + (M - G * V / K) * exp ((-K) * t)) _ t :=
    (((hasDerivAt_id' _).const_mul (-K)).exp.const_mul (M - G * V / K)).const_add (G * V / K)
  rw [hder.deriv]
  field_simp
  ring

/-- At time zero, the expression for the defect density gives the initial density M. -/
theorem defect_density_starts_at_initial_value (G V K M : ℝ) (hG : 0 < G) (hV : 0 < V) (hK : 0 < K) (hM : 0 < M) :
    G * V / K + (M - G * V / K) * exp ((-K) * 0) = M := by
  norm_num

/-- The derivative of the logarithm of the steady defect density with respect to temperature is the activation energy of growth minus that of relaxation, divided by the Boltzmann constant times the temperature squared. -/
theorem temperature_slope_of_log_steady_density (G V K w a b th : ℝ) (hG : 0 < G) (hV : 0 < V) (hK : 0 < K) (hw : 0 < w) (ha : 0 < a)
    (hb : 0 < b) (hth : 0 < th) :
    deriv (fun th ↦ log (G * (V * exp ((-a) / (w * th))) / (K * exp ((-b) / (w * th))))) th = (a - b) / (w * th ^ 2) := by
  have hder : HasDerivAt (fun th ↦ log (G * (V * exp ((-a) / (w * th))) / (K * exp ((-b) / (w * th))))) _ th :=
    (((((hasDerivAt_const _ (-a)).fun_div ((hasDerivAt_id' _).const_mul w) (by positivity)).exp.const_mul V).const_mul G).fun_div (((hasDerivAt_const _ (-b)).fun_div ((hasDerivAt_id' _).const_mul w) (by positivity)).exp.const_mul K) (by positivity)).log (by positivity)
  rw [hder.deriv]
  field_simp
  ring

/-- For positive y, the derivative of y/(exp y − 1) with respect to y is (exp y − 1 − y·exp y)/(exp y − 1)². -/
theorem deriv_of_fixed_duration_slope_function (y : ℝ) (hy : 0 < y) (hne : exp y - 1 ≠ 0) (hne1 : (exp y - 1) ^ 2 ≠ 0) :
    deriv (fun y ↦ y / (exp y - 1)) y = (exp y - 1 - y * exp y) / (exp y - 1) ^ 2 := by
  have hder : HasDerivAt (fun y ↦ y / (exp y - 1)) _ y :=
    (hasDerivAt_id' _).fun_div ((hasDerivAt_id' _).exp.sub_const 1) hne
  rw [hder.deriv]
  ring

end FixedChargeAtTheSiSio
